import Mathlib

/-!
# Hermite expansion of a Gaussian product: derivative with respect to the centre or the coordinate

In one dimension, the product of a p-type Gaussian (x − A)·exp(−a(x − A)²) and an s-type Gaussian exp(−b(x − B)²) equals K·(x − A)·g, where K is a constant and g = exp(−p(x − P)²). Here x is the electron coordinate, A is the centre of the p-type Gaussian, p = a + b > 0 is the total exponent, and P = (aA + bB)/p is the centre of the product. The theorems treat x, A and P as arbitrary real numbers. L1 = ∂g/∂P is the first Hermite Gaussian, the derivative with respect to the centre P at fixed x and p. The coefficients u0 = P − A and u1 = 1/(2p) are the McMurchie–Davidson expansion coefficients E₀¹⁰ and E₁¹⁰ divided by K. The theorems compare the expansion using ∂g/∂P with the one using ∂g/∂x.
-/

open Real

namespace HermiteExpansionOfAGaussianProduct

/-- Combining g and its derivative with respect to the electron coordinate x with the coefficients u0 and u1 gives ((P − A) − (x − P))·g. The prefactor is x − A with x reflected through P. -/
theorem expansion_with_coordinate_derivative_gives_mirrored_factor (x A P p g u0 u1 : ℝ) (hp : 0 < p) (eg : g = exp ((-p) * (x - P) ^ 2)) (eu0 : u0 = P - A)
    (eu1 : u1 = 1 / (2 * p)) :
    u0 * g + u1 * deriv (fun x ↦ exp ((-p) * (x - P) ^ 2)) x = (P - A - (x - P)) * g := by
  subst eu1 eu0 eg
  have hder : HasDerivAt (fun x ↦ exp ((-p) * (x - P) ^ 2)) _ x :=
    ((((hasDerivAt_id' _).sub_const P).fun_pow 2).const_mul (-p)).exp
  rw [hder.deriv]
  field_simp
  ring

/-- The derivative of the Gaussian with respect to the electron coordinate x is minus its derivative L1 with respect to the centre P. -/
theorem coordinate_derivative_eq_neg_centre_derivative (x P p L1 : ℝ) (hp : 0 < p) (eL1 : L1 = deriv (fun P ↦ exp ((-p) * (x - P) ^ 2)) P) :
    deriv (fun x ↦ exp ((-p) * (x - P) ^ 2)) x = -L1 := by
  subst eL1
  have hder1 : HasDerivAt (fun x ↦ exp ((-p) * (x - P) ^ 2)) _ x :=
    ((((hasDerivAt_id' _).sub_const P).fun_pow 2).const_mul (-p)).exp
  have hder2 : HasDerivAt (fun P ↦ exp ((-p) * (x - P) ^ 2)) _ P :=
    ((((hasDerivAt_id' _).const_sub x).fun_pow 2).const_mul (-p)).exp
  rw [hder1.deriv, hder2.deriv]
  ring

/-- Multiplying the Gaussian g by the displacement x − P from its centre gives the first Hermite Gaussian L1 divided by 2p. -/
theorem displacement_times_gaussian_eq_hermite_div_two_p (x P p L1 g : ℝ) (hp : 0 < p) (eL1 : L1 = deriv (fun P ↦ exp ((-p) * (x - P) ^ 2)) P)
    (eg : g = exp ((-p) * (x - P) ^ 2)) :
    (x - P) * g = L1 / (2 * p) := by
  subst eg eL1
  have hder : HasDerivAt (fun P ↦ exp ((-p) * (x - P) ^ 2)) _ P :=
    ((((hasDerivAt_id' _).const_sub x).fun_pow 2).const_mul (-p)).exp
  rw [hder.deriv]
  field_simp
  ring

/-- The function (x − A)·g equals u0·g + u1·L1, where L1 is the derivative of g with respect to the centre P, u0 = P − A and u1 = 1/(2p). -/
theorem hermite_expansion_with_centre_derivative (x A P p L1 g u0 u1 : ℝ) (hp : 0 < p)
    (eL1 : L1 = deriv (fun P ↦ exp ((-p) * (x - P) ^ 2)) P)
    (eg : g = exp ((-p) * (x - P) ^ 2)) (eu0 : u0 = P - A) (eu1 : u1 = 1 / (2 * p)) :
    (x - A) * g = u0 * g + u1 * L1 := by
  subst eu1 eu0 eg eL1
  have hder : HasDerivAt (fun P ↦ exp ((-p) * (x - P) ^ 2)) _ P :=
    ((((hasDerivAt_id' _).const_sub x).fun_pow 2).const_mul (-p)).exp
  rw [hder.deriv]
  field_simp
  ring

end HermiteExpansionOfAGaussianProduct
